import Mathlib

/-!
# Flux and dose for a straight arsenic profile in silicon with concentration-dependent diffusion

Arsenic diffuses into silicon (depth x ≥ 0) whose surface concentration is held at C1. The model diffusion coefficient is D1·(2·ul − ul²), where ul is the concentration divided by C1 and D1 is the coefficient at the surface. The profile is straight: ul = 1 − x/ell down to the front at depth ell, and zero beyond. The flux Jl, positive into the silicon, is minus the diffusion coefficient times the derivative of the concentration with respect to x.

If the silicon initially holds a straight profile of depth ell0, the front at time s lies at depth lb = √(ell0² + 4·D1·s); this expression is taken as a premise. The dose (arsenic atoms per unit area, including the initial ones) is then C1·lb/2, and the surface flux is D1·C1/lb.
-/

open Real

namespace FluxAndDoseForAStraight

/-- Inside the doped layer, the straight profile C1·(1 − x/ell) with the model diffusion coefficient carries the flux Jl = (D1·C1/ell)·(1 − x²/ell²). -/
theorem flux_of_straight_profile (x D1 C1 ell ul Jl : ℝ) (hx : 0 < x) (hD1 : 0 < D1) (hC1 : 0 < C1) (hell : 0 < ell)
    (eul : ul = 1 - x / ell)
    (eJl : Jl = (-D1) * (2 * ul - ul ^ 2) * deriv (fun x ↦ C1 * (1 - x / ell)) x) :
    Jl = D1 * C1 / ell * (1 - x ^ 2 / ell ^ 2) := by
  subst eJl eul
  have hder : HasDerivAt (fun x ↦ C1 * (1 - x / ell)) _ x :=
    (((hasDerivAt_id' _).div_const ell).const_sub 1).const_mul C1
  rw [hder.deriv]
  ring

/-- For an initial layer of depth ell0 > 0 and a front at lb = √(ell0² + 4·D1·s), the dose C1·lb/2 minus 2s times the surface flux D1·C1/lb equals C1·ell0²/(2·lb). -/
theorem dose_minus_twice_time_times_surface_flux_with_initial_layer (s D1 C1 ell0 lb : ℝ) (hs : 0 < s) (hD1 : 0 < D1) (hC1 : 0 < C1) (hell0 : 0 < ell0)
    (elb : lb = √(ell0 ^ 2 + 4 * D1 * s)) :
    C1 * lb / 2 - 2 * s * D1 * C1 / lb = C1 * ell0 ^ 2 / (2 * lb) := by
  subst elb
  field_simp
  rw [Real.sq_sqrt (by positivity)]
  ring

end FluxAndDoseForAStraight
